import Mathlib

/-!
# Drain voltage of a class E amplifier with the switch open and closed

A class E switch is open for 0 < θ < π and has resistance R_on for π < θ < 2π, where θ = ωt (th) and ω is the angular frequency. A linear, lossless capacitance C shunts it. Switch and capacitance together receive a constant choke current I minus a sinusoidal load current −I(a sin θ + b cos θ). Their combined current divided by I is g = 1 + a sin θ + b cos θ (gg).

For drain voltage v, the scaled voltage is u = ωCv/I. The current balance reads du/dθ = g (open) and du/dθ + u/ε = g (closed), with ε = ωR_on C (ep). The closed-switch voltage ugen is u with sine coefficient Agen, cosine coefficient Bgen and a decaying exponential whose amplitude at θ = π is set to 1.
-/

open Real

namespace DrainVoltageOfAClassE

/-- For θ > 0, the scaled voltage u = θ + a(1 − cos θ) + b sin θ satisfies the open-switch current balance du/dθ = g. -/
theorem open_switch_voltage_satisfies_current_balance (th a b gg : ℝ) (hth : 0 < th) (egg : gg = 1 + a * sin th + b * cos th) :
    deriv (fun th ↦ th + a * (1 - cos th) + b * sin th) th = gg := by
  subst egg
  have hder : HasDerivAt (fun th ↦ th + a * (1 - cos th) + b * sin th) _ th :=
    ((hasDerivAt_id' _).fun_add (((hasDerivAt_id' _).cos.const_sub 1).const_mul a)).fun_add ((hasDerivAt_id' _).sin.const_mul b)
  rw [hder.deriv]
  ring

/-- At θ = π, where the switch closes, the scaled open-switch voltage θ + a(1 − cos θ) + b sin θ equals π + 2a. -/
theorem open_switch_voltage_at_turn_on (a b : ℝ) :
    π + a * (1 - cos π) + b * sin π = π + 2 * a := by
  simp
  ring

/-- For θ > 0 and ε > 0, the scaled voltage u = ε + Agen sin θ + Bgen cos θ + exp[−(θ − π)/ε], with Agen = ε(a + εb)/(1 + ε²) and Bgen = ε(b − εa)/(1 + ε²), satisfies the closed-switch current balance du/dθ + u/ε = g. -/
theorem closed_switch_voltage_satisfies_current_balance (th ep a b gg Agen Bgen ugen : ℝ) (hth : 0 < th) (hep : 0 < ep)
    (egg : gg = 1 + a * sin th + b * cos th)
    (eAgen : Agen = ep * (a + ep * b) / (1 + ep ^ 2))
    (eBgen : Bgen = ep * (b - ep * a) / (1 + ep ^ 2))
    (eugen : ugen = ep + Agen * sin th + Bgen * cos th + exp ((-(th - π)) / ep)) :
    deriv (fun th ↦ ep + ep * (a + ep * b) / (1 + ep ^ 2) * sin th + ep * (b - ep * a) / (1 + ep ^ 2) * cos th + exp ((-(th - π)) / ep)) th + ugen / ep = gg := by
  subst eugen eBgen eAgen egg
  have hder : HasDerivAt (fun th ↦ ep + ep * (a + ep * b) / (1 + ep ^ 2) * sin th + ep * (b - ep * a) / (1 + ep ^ 2) * cos th + exp ((-(th - π)) / ep)) _ th :=
    ((((hasDerivAt_id' _).sin.const_mul (ep * (a + ep * b) / (1 + ep ^ 2))).const_add ep).fun_add ((hasDerivAt_id' _).cos.const_mul (ep * (b - ep * a) / (1 + ep ^ 2)))).fun_add (((hasDerivAt_id' _).sub_const π).fun_neg.div_const ep).exp
  rw [hder.deriv]
  field_simp
  ring

end DrainVoltageOfAClassE
